import Mathlib

/-!
# Reflection of s-polarised light at an abrupt interface and the Riccati equation

S-polarised light crosses an isotropic, non-magnetic medium whose permittivity depends only on the depth z. With the normal wavenumber q, the electric field is split into downward and upward amplitudes by E = A + B and dE/dz = iq(A − B). The local reflection ratio r = B/A obeys dr/dz = −2iqr + (dq/dz)(1 − r²)/(2q). Across a vanishingly thin transition this reduces to dr/dq = (1 − r²)/(2q). At an abrupt interface, continuity of E and dE/dz makes q(1 − r)/(1 + r) continuous.

In the first theorem, qa and qb are the normal wavenumbers above and below the interface, rhos is the Fresnel coefficient, and rmin and b are the values of r just above and just below. In the second, q is the variable normal wavenumber above and a the fixed one below. All variables in the theorems are real.
-/

open Real

namespace ReflectionOfSPolarisedLightAt

/-- For positive qa, qb and b, with rhos = (qa − qb)/(qa + qb) and non-zero denominators, the interface rule rmin = (rhos + b)/(1 + rhos·b) gives q(1 − r)/(1 + r) the same value on both sides of the interface. -/
theorem interface_rule_satisfies_continuity_condition (b qa qb rhos rmin : ℝ) (hb : 0 < b) (hqa : 0 < qa) (hqb : 0 < qb)
    (hne : 1 + rhos * b ≠ 0) (hne1 : 1 + rmin ≠ 0) (erhos : rhos = (qa - qb) / (qa + qb))
    (ermin : rmin = (rhos + b) / (1 + rhos * b)) :
    qa * (1 - rmin) / (1 + rmin) = qb * (1 - b) / (1 + b) := by
  subst ermin erhos
  grind

/-- For positive q and a, the Fresnel coefficient r = (q − a)/(q + a), as a function of q at fixed a, satisfies dr/dq = (1 − r²)/(2q), the Riccati equation without its propagation term. -/
theorem fresnel_coefficient_solves_thin_transition_riccati_equation (a q : ℝ) (ha : 0 < a) (hq : 0 < q) :
    deriv (fun q ↦ (q - a) / (q + a)) q = (1 - ((q - a) / (q + a)) ^ 2) / (2 * q) := by
  have hder : HasDerivAt (fun q ↦ (q - a) / (q + a)) _ q :=
    ((hasDerivAt_id' _).sub_const a).fun_div ((hasDerivAt_id' _).add_const a) (by positivity)
  rw [hder.deriv]
  field_simp
  ring

end ReflectionOfSPolarisedLightAt
